import Mathlib

/-!
# Exact Hartree-exchange-correlation kernel of the symmetric Hubbard dimer

Two electrons occupy a symmetric Hubbard dimer with hopping amplitude −T (T > 0) and on-site repulsion U > 0; ħ = 1. A weak bias λ(t)(n₁−n₂) of frequency w induces a site-occupation difference δn. With Rs = √(U²+16T²), the bias reaches one excited state, with excitation energy w1 = (U+Rs)/2 and oscillator strength A = 32T²/Rs. The linear responses (δn per unit bias) are taken as given: chi = A/(w²−w1²) for the interacting dimer, and chis = 8T/(w²−4T²) for the noninteracting Kohn–Sham dimer.

The Hartree-exchange-correlation kernel f is the Kohn–Sham bias minus λ, per unit δn. Its static part is f0, and the memory coefficient kap is minus its coefficient of w². With this kernel, the Kohn–Sham equation of motion is that of a driven oscillator: (1+8T·kap) d²δn/dt² + (4T²+8T·f0) δn = −8Tλ.
-/

open Real

namespace ExactHartreeExchangeCorrelationKernelOf

/-- Eight times the ground-state probability (Rs − U)/(2Rs) of finding both electrons on one site, multiplied by the excitation energy w1, equals the oscillator strength A = 32T²/Rs. -/
theorem oscillator_strength_from_double_occupancy (T U Rs A w1 : ℝ) (hT : 0 < T) (hU : 0 < U) (eRs : Rs = √(U ^ 2 + 16 * T ^ 2))
    (eA : A = 32 * T ^ 2 / Rs) (ew1 : w1 = (U + Rs) / 2) :
    8 * (Rs - U) / (2 * Rs) * w1 = A := by
  subst ew1 eA eRs
  grind

/-- At a positive frequency w away from the poles of both responses, the difference 1/chis − 1/chi of the inverse Kohn–Sham and interacting responses equals the kernel f = (w² − 4T²)/(8T) − Rs·(w² − w1²)/(32T²). -/
theorem inverse_response_difference_eq_kernel (T U w Rs A w1 chi chis f : ℝ) (hT : 0 < T) (hU : 0 < U) (hw : 0 < w)
    (hne : w ^ 2 - w1 ^ 2 ≠ 0) (hne1 : w ^ 2 - 4 * T ^ 2 ≠ 0) (hne2 : chis ≠ 0)
    (hne3 : chi ≠ 0) (eRs : Rs = √(U ^ 2 + 16 * T ^ 2)) (eA : A = 32 * T ^ 2 / Rs)
    (ew1 : w1 = (U + Rs) / 2) (echi : chi = A / (w ^ 2 - w1 ^ 2))
    (echis : chis = 8 * T / (w ^ 2 - 4 * T ^ 2))
    (ef : f = (w ^ 2 - 4 * T ^ 2) / (8 * T) - Rs * (w ^ 2 - w1 ^ 2) / (32 * T ^ 2)) :
    1 / chis - 1 / chi = f := by
  subst ef echis echi ew1 eA eRs
  field_simp

/-- The kernel splits as f = f0 − kap·w², with static part f0 = Rs·w1²/(32T²) − T/2 and memory coefficient kap = (Rs − 4T)/(32T²). -/
theorem kernel_eq_static_part_minus_memory_term (T U w Rs w1 f f0 kap : ℝ) (hT : 0 < T) (hU : 0 < U) (hw : 0 < w)
    (eRs : Rs = √(U ^ 2 + 16 * T ^ 2)) (ew1 : w1 = (U + Rs) / 2)
    (ef : f = (w ^ 2 - 4 * T ^ 2) / (8 * T) - Rs * (w ^ 2 - w1 ^ 2) / (32 * T ^ 2))
    (ef0 : f0 = Rs * w1 ^ 2 / (32 * T ^ 2) - T / 2)
    (ekap : kap = (Rs - 4 * T) / (32 * T ^ 2)) :
    f0 - kap * w ^ 2 = f := by
  subst ekap ef0 ef ew1 eRs
  field_simp
  ring

/-- With the memory coefficient kap = (Rs − 4T)/(32T²), the inertia 1 + 8T·kap of the Kohn–Sham oscillator equals Rs/(4T). -/
theorem kohn_sham_oscillator_inertia_closed_form (T U Rs kap : ℝ) (hT : 0 < T) (hU : 0 < U) (eRs : Rs = √(U ^ 2 + 16 * T ^ 2))
    (ekap : kap = (Rs - 4 * T) / (32 * T ^ 2)) :
    1 + 8 * T * kap = Rs / (4 * T) := by
  subst ekap eRs
  field_simp
  ring

/-- With the static kernel f0 = Rs·w1²/(32T²) − T/2, the stiffness 4T² + 8T·f0 of the Kohn–Sham oscillator equals Rs·w1²/(4T). -/
theorem kohn_sham_oscillator_stiffness_closed_form (T U Rs w1 f0 : ℝ) (hT : 0 < T) (hU : 0 < U) (eRs : Rs = √(U ^ 2 + 16 * T ^ 2))
    (ew1 : w1 = (U + Rs) / 2) (ef0 : f0 = Rs * w1 ^ 2 / (32 * T ^ 2) - T / 2) :
    4 * T ^ 2 + 8 * T * f0 = Rs * w1 ^ 2 / (4 * T) := by
  subst ef0 ew1 eRs
  field_simp
  ring

end ExactHartreeExchangeCorrelationKernelOf
